import Mathlib

/-!
# Oxygen balance and steady coverages of a sputtered silicon target

A silicon target partly covered by oxide and nitride is sputtered in O₂. The gas adjusts instantly. One O₂ molecule converts one bare site; covered sites take up none. Both compounds sputter equally and expose silicon. All sputtered material lands on a collector, where silicon bares covered sites and compound covers bare ones.

Covered fractions are th (target) and tc (collector), in steady state ths and tcs. The O₂ flux u, or x in steady state, is sticking probability·flux/(ion flux·compound yield). The O₂ supply q, in steady state qs, is supply/(ion flux·compound yield·target area). r is target area/collector area, y silicon yield/compound yield, sg O₂ pumped away/O₂ uptake by a fully bare target. D is the denominator in tcs and qs, g the derivative of qs by x, P is g cleared of denominators.
-/

open Real

namespace OxygenBalanceAndSteadyCoveragesOf

/-- At the target coverage x/(1 + x), the conversion of bare sites by O₂ balances the removal of compound by sputtering. -/
theorem target_coverage_balance (x ths : ℝ) (hx : 0 < x) (eths : ths = x / (1 + x)) :
    x * (1 - ths) = ths := by
  subst eths
  field_simp
  ring

/-- At the coverages ths and tcs, covering of bare collector sites by O₂ and arriving compound balances the baring of covered sites by arriving silicon. -/
theorem collector_coverage_balance (x y r D tcs ths : ℝ) (hx : 0 < x) (hy : 0 < y) (hr : 0 < r)
    (eD : D = r * y + x * (1 + x + r)) (etcs : tcs = 1 - r * y / D)
    (eths : ths = x / (1 + x)) :
    (x + r * ths) * (1 - tcs) = r * y * (1 - ths) * tcs := by
  subst eths etcs eD
  field_simp
  ring

/-- At the steady coverages, the O₂ pumped away and the O₂ taken up by the bare sites of both surfaces add up to the supply qs. -/
theorem steady_oxygen_supply (x sg y r D qs tcs ths : ℝ) (hx : 0 < x) (hsg : 0 < sg) (hy : 0 < y) (hr : 0 < r)
    (eD : D = r * y + x * (1 + x + r)) (eqs : qs = sg * x + x / (1 + x) + y * x / D)
    (etcs : tcs = 1 - r * y / D) (eths : ths = x / (1 + x)) :
    x * (sg + 1 - ths + (1 - tcs) / r) = qs := by
  subst eths etcs eqs eD
  field_simp
  ring

/-- The derivative of the steady O₂ supply with respect to the scaled O₂ flux x is g. -/
theorem deriv_steady_supply_by_oxygen_flux (x sg y r D g : ℝ) (hx : 0 < x) (hsg : 0 < sg) (hy : 0 < y) (hr : 0 < r)
    (eD : D = r * y + x * (1 + x + r))
    (eg : g = sg + 1 / (1 + x) ^ 2 + y * (r * y - x ^ 2) / D ^ 2) :
    deriv (fun x ↦ sg * x + x / (1 + x) + y * x / (r * y + x * (1 + x + r))) x = g := by
  subst eg eD
  have hder : HasDerivAt (fun x ↦ sg * x + x / (1 + x) + y * x / (r * y + x * (1 + x + r))) _ x :=
    (((hasDerivAt_id' _).const_mul sg).fun_add ((hasDerivAt_id' _).fun_div ((hasDerivAt_id' _).const_add 1) (by positivity))).fun_add (((hasDerivAt_id' _).const_mul y).fun_div (((hasDerivAt_id' _).fun_mul (((hasDerivAt_id' _).const_add 1).add_const r)).const_add (r * y)) (by positivity))
  rw [hder.deriv]
  ring

/-- The slope g of the steady supply curve, multiplied by (1 + x)²·D², equals the fraction-free expression P. -/
theorem supply_slope_cleared_of_denominators (x sg y r D P g : ℝ) (hx : 0 < x) (hsg : 0 < sg) (hy : 0 < y) (hr : 0 < r)
    (eD : D = r * y + x * (1 + x + r))
    (eP : P = sg * (1 + x) ^ 2 * D ^ 2 + D ^ 2 + y * (r * y - x ^ 2) * (1 + x) ^ 2)
    (eg : g = sg + 1 / (1 + x) ^ 2 + y * (r * y - x ^ 2) / D ^ 2) :
    P = g * (1 + x) ^ 2 * D ^ 2 := by
  subst eg eP eD
  field_simp

/-- At fixed O₂ supply and collector coverage, the derivative of the scaled O₂ flux with respect to the target coverage is u²/q. -/
theorem deriv_oxygen_flux_by_target_coverage (sg r th tc q u : ℝ) (hsg : 0 < sg) (hr : 0 < r) (hth : 0 < th) (htc : 0 < tc)
    (hq : 0 < q) (hne : sg + 1 - th + (1 - tc) / r ≠ 0)
    (eu : u = q / (sg + 1 - th + (1 - tc) / r)) :
    deriv (fun th ↦ q / (sg + 1 - th + (1 - tc) / r)) th = u ^ 2 / q := by
  subst eu
  have hder : HasDerivAt (fun th ↦ q / (sg + 1 - th + (1 - tc) / r)) _ th :=
    (hasDerivAt_const _ q).fun_div (((hasDerivAt_id' _).const_sub (sg + 1)).add_const ((1 - tc) / r)) hne
  rw [hder.deriv]
  field_simp
  ring

/-- At fixed O₂ supply and target coverage, the derivative of the scaled O₂ flux with respect to the collector coverage is u²/(q·r). -/
theorem deriv_oxygen_flux_by_collector_coverage (sg r th tc q u : ℝ) (hsg : 0 < sg) (hr : 0 < r) (hth : 0 < th) (htc : 0 < tc)
    (hq : 0 < q) (hne : sg + 1 - th + (1 - tc) / r ≠ 0)
    (eu : u = q / (sg + 1 - th + (1 - tc) / r)) :
    deriv (fun tc ↦ q / (sg + 1 - th + (1 - tc) / r)) tc = u ^ 2 / (q * r) := by
  subst eu
  have hder : HasDerivAt (fun tc ↦ q / (sg + 1 - th + (1 - tc) / r)) _ tc :=
    (hasDerivAt_const _ q).fun_div ((((hasDerivAt_id' _).const_sub 1).div_const r).const_add (sg + 1 - th)) hne
  rw [hder.deriv]
  field_simp
  ring

end OxygenBalanceAndSteadyCoveragesOf
